import Mathlib

/-!
# First correction to the quasi-steady linear-parabolic law of oxide growth

A planar oxide layer of thickness x grows at its buried interface; z is depth below the free surface. The reactant has constant diffusivity Dd, equilibrium concentration Cs, surface supply coefficient h and first-order interface rate constant k. Define the lengths lh = Dd/h, lk = Dd/k and ℓ = lh+lk.

The quasi-steady concentration profile C(z) = Cs·(x+lk−z)/(x+ℓ) gives the growth law x²+2ℓx = Bt, where t is time, B = 2·Dd·Cs/N, and N is the reactant bound per layer volume. To first order in ε = Cs/N, the left side gains ε·Gx, with Gx = (x³/3+ℓx²+2·lh·lk·x)/(x+ℓ) taken as given. Linearising gives the relative thickness correction −ε·Gx/(x(2x+2ℓ)), evaluated at the uncorrected thickness.

Define p = lh·lk/ℓ² and the correction factor g(u) = (u²+3u+6p)/(6(1+u)²), with reduced thickness u = x/ℓ. In the theorems, pp is p and q is 4p.
-/

open Real

namespace FirstCorrectionToTheQuasiSteady

/-- The diffusive flux −Dd·dC/dz of the quasi-steady profile equals Dd·Cs/(x+ℓ), independent of the depth z > 0. -/
theorem quasi_steady_flux_independent_of_depth (x z lh lk Dd Cs : ℝ) (hx : 0 < x) (hz : 0 < z) (hlh : 0 < lh) (hlk : 0 < lk)
    (hDd : 0 < Dd) (hCs : 0 < Cs) :
    (-Dd) * deriv (fun z ↦ Cs * (x + lk - z) / (x + lh + lk)) z = Dd * Cs / (x + lh + lk) := by
  have hder : HasDerivAt (fun z ↦ Cs * (x + lk - z) / (x + lh + lk)) _ z :=
    (((hasDerivAt_id' _).const_sub (x + lk)).const_mul Cs).div_const (x + lh + lk)
  rw [hder.deriv]
  ring

/-- At the free surface z = 0, the diffusive flux of the quasi-steady profile equals the supply flux h·(Cs − C(0)), where h = Dd/lh. -/
theorem quasi_steady_profile_satisfies_surface_condition (x lh lk Dd Cs : ℝ) (hx : 0 < x) (hlh : 0 < lh) (hlk : 0 < lk) (hDd : 0 < Dd)
    (hCs : 0 < Cs) :
    (-Dd) * deriv (fun z ↦ Cs * (x + lk - z) / (x + lh + lk)) 0 = Dd / lh * (Cs - Cs * (x + lk - 0) / (x + lh + lk)) := by
  have hder : HasDerivAt (fun z ↦ Cs * (x + lk - z) / (x + lh + lk)) _ 0 :=
    (((hasDerivAt_id' _).const_sub (x + lk)).const_mul Cs).div_const (x + lh + lk)
  rw [hder.deriv]
  field_simp
  ring

/-- At the interface z = x, the diffusive flux of the quasi-steady profile equals the reaction rate per area k·C(x), where k = Dd/lk. -/
theorem quasi_steady_interface_flux_equals_reaction_rate (x lh lk Dd Cs : ℝ) (hx : 0 < x) (hlh : 0 < lh) (hlk : 0 < lk) (hDd : 0 < Dd)
    (hCs : 0 < Cs) :
    (-Dd) * deriv (fun z ↦ Cs * (x + lk - z) / (x + lh + lk)) x = Dd / lk * (Cs * (x + lk - x) / (x + lh + lk)) := by
  have hder : HasDerivAt (fun z ↦ Cs * (x + lk - z) / (x + lh + lk)) _ x :=
    (((hasDerivAt_id' _).const_sub (x + lk)).const_mul Cs).div_const (x + lh + lk)
  rw [hder.deriv]
  field_simp
  ring

/-- The ratio Gx/(x(2x+2ℓ)) equals the correction factor g(u) at the reduced thickness u = x/ℓ. -/
theorem relative_correction_factor_in_reduced_thickness (x lh lk Gx : ℝ) (hx : 0 < x) (hlh : 0 < lh) (hlk : 0 < lk)
    (eGx : Gx = (x ^ 3 / 3 + (lh + lk) * x ^ 2 + 2 * lh * lk * x) / (x + lh + lk)) :
    Gx / (x * (2 * x + 2 * (lh + lk))) = ((x / (lh + lk)) ^ 2 + 3 * (x / (lh + lk)) + 6 * (lh * lk / (lh + lk) ^ 2)) / (6 * (1 + x / (lh + lk)) ^ 2) := by
  subst eGx
  field_simp
  ring

/-- At u = 0, the correction factor g equals p. -/
theorem correction_factor_at_zero_thickness (pp : ℝ) (hpp : 0 < pp) (hne : 6 * (1 + 0) ^ 2 ≠ 0) :
    (0 ^ 2 + 3 * 0 + 6 * pp) / (6 * (1 + 0) ^ 2) = pp := by
  ring

/-- With p = q/4, the correction factor g at u = 3(1−q) equals (3−2q)/(16(1−3q/4)), provided the denominators do not vanish. -/
theorem correction_factor_at_three_times_one_minus_q (q : ℝ) (hq : 0 < q) (hne : 6 * (1 + 3 * (1 - q)) ^ 2 ≠ 0)
    (hne1 : 16 * (1 - 3 * q / 4) ≠ 0) :
    ((3 * (1 - q)) ^ 2 + 3 * (3 * (1 - q)) + 6 * (q / 4)) / (6 * (1 + 3 * (1 - q)) ^ 2) = (3 - 2 * q) / (16 * (1 - 3 * q / 4)) := by
  grind

/-- Gx equals one third of the linear-parabolic expression x²+2ℓx plus the remainder 2(p−1/3)·ℓ²x/(x+ℓ). -/
theorem correction_term_polynomial_division (x lh lk Gx : ℝ) (hx : 0 < x) (hlh : 0 < lh) (hlk : 0 < lk)
    (eGx : Gx = (x ^ 3 / 3 + (lh + lk) * x ^ 2 + 2 * lh * lk * x) / (x + lh + lk)) :
    Gx = (x ^ 2 + 2 * (lh + lk) * x) / 3 + 2 * (lh * lk / (lh + lk) ^ 2 - 1 / 3) * (lh + lk) ^ 2 * x / (x + lh + lk) := by
  subst eGx
  field_simp
  ring

end FirstCorrectionToTheQuasiSteady
